import Mathlib

/-!
# Tie-line stability of a binary compound: the decomposition margin

A compound of elements A and B can decompose at fixed temperature and pressure into two neighbouring phases, 1 poorer and 2 richer in B. Each phase has a fixed composition, atoms are conserved, and Gibbs energies add. The atom fractions of B are x in the compound and x1, x2 in the neighbours; g, g1, g2 are the corresponding Gibbs energies per mole of atoms. The lever-rule weights w1 = (x2 − x)/(x2 − x1) and w2 = (x − x1)/(x2 − x1) are the fractions of atoms going to phases 1 and 2. The margin Dg = w1·g1 + w2·g2 − g is the Gibbs energy of decomposition per mole of atoms; stability requires Dg > 0. Changing the elements' reference energies adds p + q·z to the Gibbs energy at composition z. Chords join the phases' (composition, Gibbs energy) points.
-/

open Real

namespace TieLineStabilityOfABinary

/-- Adding the same linear function of composition, p + q·z, to the Gibbs energies of the compound and both neighbours leaves the margin Dg unchanged. -/
theorem margin_independent_of_reference_energies (x x1 x2 g g1 g2 p q w1 w2 Dg : ℝ) (hx : 0 < x) (hx1 : 0 < x1) (hx2 : 0 < x2)
    (hne : x2 - x1 ≠ 0) (ew1 : w1 = (x2 - x) / (x2 - x1)) (ew2 : w2 = (x - x1) / (x2 - x1))
    (eDg : Dg = w1 * g1 + w2 * g2 - g) :
    w1 * (g1 + p + q * x1) + w2 * (g2 + p + q * x2) - (g + p + q * x) = Dg := by
  subst eDg ew2 ew1
  field_simp
  ring

/-- The slope of the chord from the compound to phase 2, minus the slope of the chord from phase 1 to the compound, equals the margin Dg times (x2 − x1)/((x − x1)(x2 − x)). -/
theorem chord_slope_difference_proportional_to_margin (x x1 x2 g g1 g2 w1 w2 Dg : ℝ) (hx : 0 < x) (hx1 : 0 < x1) (hx2 : 0 < x2)
    (hne : x2 - x1 ≠ 0) (hne1 : x2 - x ≠ 0) (hne2 : x - x1 ≠ 0)
    (hne3 : (x - x1) * (x2 - x) ≠ 0) (ew1 : w1 = (x2 - x) / (x2 - x1))
    (ew2 : w2 = (x - x1) / (x2 - x1)) (eDg : Dg = w1 * g1 + w2 * g2 - g) :
    (g2 - g) / (x2 - x) - (g - g1) / (x - x1) = (x2 - x1) * Dg / ((x - x1) * (x2 - x)) := by
  subst eDg ew2 ew1
  field_simp
  ring

end TieLineStabilityOfABinary
